import Mathlib

/-!
# Decay rates of two connected volumes with one pump

A housing of volume V1 is connected by a tube to a chamber of volume V2, which carries a pump. The gas is ideal, at one constant temperature, and the pressures p₁ in the housing and p₂ in the chamber are each uniform. The tube stores no gas and passes the net flow Cn·(p₁ − p₂) from housing to chamber, where Cn is its constant conductance. The pump removes the flow Sn·p₂, where Sn is its constant pumping speed at the chamber port. No gas enters from walls or leaks. If both pressures decay as exp(−x·t), with t the time, the gas balances require the rate x to satisfy the quadratic equation V1·V2·x² − (Cn·V2 + (Cn + Sn)·V1)·x + Cn·Sn = 0.
-/

open Real

namespace DecayRatesOfTwoConnectedVolumes

/-- The discriminant of the quadratic equation for the decay rate equals the square of Cn·V2 − (Cn + Sn)·V1 plus the term 4·Cn²·V1·V2. -/
theorem decay_rate_discriminant_eq (V1 V2 Cn Sn : ℝ) (hV1 : 0 < V1) (hV2 : 0 < V2) (hCn : 0 < Cn) (hSn : 0 < Sn) :
    (Cn * V2 + (Cn + Sn) * V1) ^ 2 - 4 * V1 * V2 * Cn * Sn = (Cn * V2 - (Cn + Sn) * V1) ^ 2 + 4 * Cn ^ 2 * V1 * V2 := by
  ring

/-- At the rate x = Cn/V1, the left side of the quadratic equation for the decay rate takes the value −Cn². -/
theorem decay_rate_quadratic_at_conductance_div_housing_volume (V1 V2 Cn Sn : ℝ) (hV1 : 0 < V1) (hV2 : 0 < V2) (hCn : 0 < Cn) (hSn : 0 < Sn) :
    V1 * V2 * (Cn / V1) ^ 2 - (Cn * V2 + (Cn + Sn) * V1) * (Cn / V1) + Cn * Sn = -Cn ^ 2 := by
  field_simp
  ring

end DecayRatesOfTwoConnectedVolumes
